import Mathlib

/-!
# Core scaling of the Thomas–Fermi–Weizsäcker atom

A neutral Thomas–Fermi–Weizsäcker atom (Hartree atomic units, no exchange or correlation) has nuclear charge Zs > 0 and electron density n. Its energy comprises the Fermi term c_F∫n^(5/3) with c_F = (3/10)(3π²)^(2/3), the gradient term (lam/8)∫(∇n)²/n with lam > 0, the nuclear attraction and the Hartree repulsion U.

Let φ and n_T be the Thomas–Fermi potential and density. The energy in excess of the Thomas–Fermi energy is the sum of the gradient term, U[n − n_T], and the integral of the local term c_F·n^(5/3) − φ·n + (2/5)·φ·n_T.

Lengths are rescaled by the core length ells = lam/(2·Zs) and densities by n0s = 8·Zs³/(3π²·lam^(3/2)); these expressions are taken as premises. The variable v = (n/n0s)^(1/3) is the cube root of the scaled density, and q = √(φ·ells/Zs) is the square root of the scaled Thomas–Fermi potential.
-/

open Real

namespace CoreScalingOfTheThomasFermi

/-- At the core length ells = lam/(2·Zs), the gradient energy scale lam/(2·ells²) equals the nuclear Coulomb energy scale Zs/ells. -/
theorem gradient_scale_eq_coulomb_scale_at_core_length (lam Zs ells : ℝ) (hlam : 0 < lam) (hZs : 0 < Zs) (eells : ells = lam / (2 * Zs)) :
    lam / (2 * ells ^ 2) = Zs / ells := by
  subst eells
  field_simp

/-- The core energy unit Zs·n0s·ells² equals 2·√lam·Zs²/(3π²). -/
theorem core_energy_unit_closed_form (lam Zs ells n0s : ℝ) (hlam : 0 < lam) (hZs : 0 < Zs) (eells : ells = lam / (2 * Zs))
    (en0s : n0s = 8 * Zs ^ 3 / (3 * π ^ 2 * (√lam) ^ 3)) :
    Zs * n0s * ells ^ 2 = 2 * √lam * Zs ^ 2 / (3 * π ^ 2) := by
  subst en0s eells
  grind

/-- The Hartree repulsion scale n0s²·ells⁵, divided by the core energy unit Zs·n0s·ells², equals lam^(3/2)/(3π²·Zs). -/
theorem hartree_scale_over_core_energy_unit (lam Zs ells n0s : ℝ) (hlam : 0 < lam) (hZs : 0 < Zs) (eells : ells = lam / (2 * Zs))
    (en0s : n0s = 8 * Zs ^ 3 / (3 * π ^ 2 * (√lam) ^ 3)) :
    n0s ^ 2 * ells ^ 5 / (Zs * n0s * ells ^ 2) = (√lam) ^ 3 / (3 * π ^ 2 * Zs) := by
  subst en0s eells
  grind

/-- For positive v and q, the local term of the excess energy in units of Zs·n0s/ells, namely (3/5)v⁵ − q²v³ + (2/5)q⁵, factors as (v − q)² times (3v³ + 6v²q + 4vq² + 2q³)/5. -/
theorem scaled_local_energy_factorization (q v : ℝ) (hq : 0 < q) (hv : 0 < v) :
    3 / 5 * v ^ 5 - q ^ 2 * v ^ 3 + 2 / 5 * q ^ 5 = (v - q) ^ 2 * (3 * v ^ 3 + 6 * v ^ 2 * q + 4 * v * q ^ 2 + 2 * q ^ 3) / 5 := by
  ring

end CoreScalingOfTheThomasFermi
